import Mathlib

/-!
# Normal stresses in a confined bamboo grain after atom removal at its boundaries

A grain of a bamboo aluminium line is modelled as a homogeneous, isotropic, linear elastic block with the line along x. Thin uniform layers of atoms leave its faces, while the grain stays in contact with boundary planes that are held in position and slip freely. To first order, fx, fy and fz are the volumes removed at the pairs of faces normal to x, y and z, each divided by the grain volume; qs is their sum. The transverse faces are normal to x, the longitudinal faces normal to y and z. kb is the bulk modulus and sh the shear modulus. tx, ty and tz are the normal stresses along x, y and z, positive in tension and measured from the state before removal. For a cubic crystal, a11, a12 and a44 are the elastic constants C₁₁, C₁₂ and C₄₄, and kv and gv are the Voigt averages of the bulk and shear moduli.
-/

open Real

namespace NormalStressesInAConfinedBamboo

/-- The mean of the three normal stresses equals the bulk modulus times the total removed fraction, however the removal is divided among the faces. -/
theorem mean_normal_stress_eq_bulk_modulus_mul_removed_fraction (kb sh fx fy fz qs tx ty tz : ℝ) (hkb : 0 < kb) (hsh : 0 < sh) (hfx : 0 < fx)
    (hfy : 0 < fy) (hfz : 0 < fz) (eqs : qs = fx + fy + fz)
    (etx : tx = kb * qs + 2 * sh * (fx - qs / 3))
    (ety : ty = kb * qs + 2 * sh * (fy - qs / 3))
    (etz : tz = kb * qs + 2 * sh * (fz - qs / 3)) :
    (tx + ty + tz) / 3 = kb * qs := by
  subst etz ety etx eqs
  ring

/-- If all removal takes place at the transverse faces, the expression for the normal stress along the line equals (kb + 4·sh/3) times the removed fraction. -/
theorem transverse_stress_for_transverse_removal (kb sh fx : ℝ) (hkb : 0 < kb) (hsh : 0 < sh) (hfx : 0 < fx) :
    kb * (fx + 0 + 0) + 2 * sh * (fx - (fx + 0 + 0) / 3) = (kb + 4 * sh / 3) * fx := by
  ring

/-- If all removal takes place at the longitudinal faces, the expression for the normal stress along the line equals (kb − 2·sh/3) times the total removed fraction. -/
theorem transverse_stress_for_longitudinal_removal (kb sh fy fz : ℝ) (hkb : 0 < kb) (hsh : 0 < sh) (hfy : 0 < fy) (hfz : 0 < fz) :
    kb * (0 + fy + fz) + 2 * sh * (0 - (0 + fy + fz) / 3) = (kb - 2 * sh / 3) * (fy + fz) := by
  ring

/-- If the removal is split equally between the faces normal to y and those normal to z, the expression for the normal stress along y equals (kb + sh/3) times the total removed fraction 2·fy. -/
theorem longitudinal_stress_for_equal_longitudinal_removal (kb sh fy : ℝ) (hkb : 0 < kb) (hsh : 0 < sh) (hfy : 0 < fy) :
    kb * (0 + fy + fy) + 2 * sh * (fy - (0 + fy + fy) / 3) = (kb + sh / 3) * 2 * fy := by
  ring

/-- The derivative of the elastic energy per volume with respect to fx, at fixed fy and fz, is the normal stress tx. -/
theorem deriv_elastic_energy_density_eq_transverse_stress (kb sh fx fy fz qs tx : ℝ) (hkb : 0 < kb) (hsh : 0 < sh) (hfx : 0 < fx) (hfy : 0 < fy)
    (hfz : 0 < fz) (eqs : qs = fx + fy + fz) (etx : tx = kb * qs + 2 * sh * (fx - qs / 3)) :
    deriv (fun fx ↦ kb * (fx + fy + fz) ^ 2 / 2 + sh * ((fx - (fx + fy + fz) / 3) ^ 2 + (fy - (fx + fy + fz) / 3) ^ 2 + (fz - (fx + fy + fz) / 3) ^ 2)) fx = tx := by
  subst etx eqs
  have hder : HasDerivAt (fun fx ↦ kb * (fx + fy + fz) ^ 2 / 2 + sh * ((fx - (fx + fy + fz) / 3) ^ 2 + (fy - (fx + fy + fz) / 3) ^ 2 + (fz - (fx + fy + fz) / 3) ^ 2)) _ fx :=
    ((((((hasDerivAt_id' _).add_const fy).add_const fz).fun_pow 2).const_mul kb).div_const 2).fun_add ((((((hasDerivAt_id' _).fun_sub ((((hasDerivAt_id' _).add_const fy).add_const fz).div_const 3)).fun_pow 2).fun_add ((((((hasDerivAt_id' _).add_const fy).add_const fz).div_const 3).const_sub fy).fun_pow 2)).fun_add ((((((hasDerivAt_id' _).add_const fy).add_const fz).div_const 3).const_sub fz).fun_pow 2)).const_mul sh)
  rw [hder.deriv]
  ring

/-- For removal at the transverse faces alone, the elastic energy per volume exceeds kb·fx²/2, its value for the same total removal divided equally among the three directions, by 2·sh·fx²/3. -/
theorem excess_energy_density_for_transverse_removal (kb sh fx : ℝ) (hkb : 0 < kb) (hsh : 0 < sh) (hfx : 0 < fx) :
    kb * (fx + 0 + 0) ^ 2 / 2 + sh * ((fx - (fx + 0 + 0) / 3) ^ 2 + (0 - (fx + 0 + 0) / 3) ^ 2 + (0 - (fx + 0 + 0) / 3) ^ 2) - kb * fx ^ 2 / 2 = 2 * sh * fx ^ 2 / 3 := by
  ring

/-- With Voigt-averaged moduli, the stress coefficient kv + 4·gv/3 for transverse removal minus the cubic constant a11 equals two fifths of 2·a44 − a11 + a12. -/
theorem voigt_transverse_removal_coefficient_sub_c11 (a11 a12 a44 gv kv : ℝ) (ha11 : 0 < a11) (ha12 : 0 < a12) (ha44 : 0 < a44)
    (egv : gv = (a11 - a12 + 3 * a44) / 5) (ekv : kv = (a11 + 2 * a12) / 3) :
    kv + 4 * gv / 3 - a11 = 2 * (2 * a44 - a11 + a12) / 5 := by
  subst ekv egv
  ring

/-- With Voigt-averaged moduli, the stress coefficient kv − 2·gv/3 for longitudinal removal minus the cubic constant a12 equals minus one fifth of 2·a44 − a11 + a12. -/
theorem voigt_longitudinal_removal_coefficient_sub_c12 (a11 a12 a44 gv kv : ℝ) (ha11 : 0 < a11) (ha12 : 0 < a12) (ha44 : 0 < a44)
    (egv : gv = (a11 - a12 + 3 * a44) / 5) (ekv : kv = (a11 + 2 * a12) / 3) :
    kv - 2 * gv / 3 - a12 = (-(2 * a44 - a11 + a12)) / 5 := by
  subst ekv egv
  ring

end NormalStressesInAConfinedBamboo
